import Mathlib

/-!
# Strains from the displacement field of a silicon beam in pure bending

A straight rectangular beam cut from a (111) silicon wafer is bent by end moments M, within linear elasticity at small strains. The coordinates x, y and z run along the beam, across it in the wafer plane and along the wafer normal, with the origin on the beam's central axis. The only stress is σ_xx = −g·z, where g = M/I, I is the second moment of area ∫z² dy dz, and positive M compresses the side z > 0. The constants hxx, hyy, hzz, hxy, hxz and hyz are the tensor strain components per unit uniaxial stress along x; shear components are half the engineering shear. The displacements along x, y and z are
u = −g(hxx·x·z + hxy·y·z + hxz·z²),
v = −g(hxy·x·z + hyy·y·z + hyz·z²),
w = g(hxx·x²/2 + hxy·x·y + hyy·y²/2 − hzz·z²/2).
-/

open Real

namespace StrainsFromTheDisplacementFieldOf

/-- The normal strain along the beam, ∂u/∂x, equals −g·hxx·z. -/
theorem normal_strain_along_beam (x y z hxx hxy hxz g : ℝ) :
    deriv (fun x ↦ (-g) * (hxx * x * z + hxy * y * z + hxz * z ^ 2)) x = (-g) * hxx * z := by
  have hder : HasDerivAt (fun x ↦ (-g) * (hxx * x * z + hxy * y * z + hxz * z ^ 2)) _ x :=
    (((((hasDerivAt_id' _).const_mul hxx).mul_const z).add_const (hxy * y * z)).add_const (hxz * z ^ 2)).const_mul (-g)
  rw [hder.deriv]
  ring

/-- The normal strain across the beam in the wafer plane, ∂v/∂y, equals −g·hyy·z. -/
theorem normal_strain_across_beam (x y z hxy hyy hyz g : ℝ) :
    deriv (fun y ↦ (-g) * (hxy * x * z + hyy * y * z + hyz * z ^ 2)) y = (-g) * hyy * z := by
  have hder : HasDerivAt (fun y ↦ (-g) * (hxy * x * z + hyy * y * z + hyz * z ^ 2)) _ y :=
    (((((hasDerivAt_id' _).const_mul hyy).mul_const z).const_add (hxy * x * z)).add_const (hyz * z ^ 2)).const_mul (-g)
  rw [hder.deriv]
  ring

/-- The normal strain along the wafer normal, ∂w/∂z, equals −g·hzz·z. -/
theorem normal_strain_along_wafer_normal (x y z hxx hxy hyy hzz g : ℝ) :
    deriv (fun z ↦ g * (hxx * x ^ 2 / 2 + hxy * x * y + hyy * y ^ 2 / 2 - hzz * z ^ 2 / 2)) z = (-g) * hzz * z := by
  have hder : HasDerivAt (fun z ↦ g * (hxx * x ^ 2 / 2 + hxy * x * y + hyy * y ^ 2 / 2 - hzz * z ^ 2 / 2)) _ z :=
    (((((hasDerivAt_id' _).fun_pow 2).const_mul hzz).div_const 2).const_sub (hxx * x ^ 2 / 2 + hxy * x * y + hyy * y ^ 2 / 2)).const_mul g
  rw [hder.deriv]
  ring

/-- The out-of-plane shear strain (∂u/∂z + ∂w/∂x)/2 equals −g·hxz·z. -/
theorem shear_strain_xz (x y z hxx hxy hxz hyy hzz g : ℝ) :
    (deriv (fun z ↦ (-g) * (hxx * x * z + hxy * y * z + hxz * z ^ 2)) z + deriv (fun x ↦ g * (hxx * x ^ 2 / 2 + hxy * x * y + hyy * y ^ 2 / 2 - hzz * z ^ 2 / 2)) x) / 2 = (-g) * hxz * z := by
  have hder1 : HasDerivAt (fun z ↦ (-g) * (hxx * x * z + hxy * y * z + hxz * z ^ 2)) _ z :=
    ((((hasDerivAt_id' _).const_mul (hxx * x)).fun_add ((hasDerivAt_id' _).const_mul (hxy * y))).fun_add (((hasDerivAt_id' _).fun_pow 2).const_mul hxz)).const_mul (-g)
  have hder2 : HasDerivAt (fun x ↦ g * (hxx * x ^ 2 / 2 + hxy * x * y + hyy * y ^ 2 / 2 - hzz * z ^ 2 / 2)) _ x :=
    (((((((hasDerivAt_id' _).fun_pow 2).const_mul hxx).div_const 2).fun_add (((hasDerivAt_id' _).const_mul hxy).mul_const y)).add_const (hyy * y ^ 2 / 2)).sub_const (hzz * z ^ 2 / 2)).const_mul g
  rw [hder1.deriv, hder2.deriv]
  ring

/-- The out-of-plane shear strain (∂v/∂z + ∂w/∂y)/2 equals −g·hyz·z. -/
theorem shear_strain_yz (x y z hxx hxy hyy hyz hzz g : ℝ) :
    (deriv (fun z ↦ (-g) * (hxy * x * z + hyy * y * z + hyz * z ^ 2)) z + deriv (fun y ↦ g * (hxx * x ^ 2 / 2 + hxy * x * y + hyy * y ^ 2 / 2 - hzz * z ^ 2 / 2)) y) / 2 = (-g) * hyz * z := by
  have hder1 : HasDerivAt (fun z ↦ (-g) * (hxy * x * z + hyy * y * z + hyz * z ^ 2)) _ z :=
    ((((hasDerivAt_id' _).const_mul (hxy * x)).fun_add ((hasDerivAt_id' _).const_mul (hyy * y))).fun_add (((hasDerivAt_id' _).fun_pow 2).const_mul hyz)).const_mul (-g)
  have hder2 : HasDerivAt (fun y ↦ g * (hxx * x ^ 2 / 2 + hxy * x * y + hyy * y ^ 2 / 2 - hzz * z ^ 2 / 2)) _ y :=
    (((((hasDerivAt_id' _).const_mul (hxy * x)).const_add (hxx * x ^ 2 / 2)).fun_add ((((hasDerivAt_id' _).fun_pow 2).const_mul hyy).div_const 2)).sub_const (hzz * z ^ 2 / 2)).const_mul g
  rw [hder1.deriv, hder2.deriv]
  ring

/-- The shear strain in the wafer plane, (∂u/∂y + ∂v/∂x)/2, equals −g·hxy·z. -/
theorem shear_strain_xy (x y z hxx hxy hxz hyy hyz g : ℝ) :
    (deriv (fun y ↦ (-g) * (hxx * x * z + hxy * y * z + hxz * z ^ 2)) y + deriv (fun x ↦ (-g) * (hxy * x * z + hyy * y * z + hyz * z ^ 2)) x) / 2 = (-g) * hxy * z := by
  have hder1 : HasDerivAt (fun y ↦ (-g) * (hxx * x * z + hxy * y * z + hxz * z ^ 2)) _ y :=
    (((((hasDerivAt_id' _).const_mul hxy).mul_const z).const_add (hxx * x * z)).add_const (hxz * z ^ 2)).const_mul (-g)
  have hder2 : HasDerivAt (fun x ↦ (-g) * (hxy * x * z + hyy * y * z + hyz * z ^ 2)) _ x :=
    (((((hasDerivAt_id' _).const_mul hxy).mul_const z).add_const (hyy * y * z)).add_const (hyz * z ^ 2)).const_mul (-g)
  rw [hder1.deriv, hder2.deriv]
  ring

end StrainsFromTheDisplacementFieldOf
